import Mathlib

/-!
# Source pinch-off and saturation voltage of a source-gated transistor

A source-gated transistor has its source metal and gate on opposite sides of a semiconductor (thickness s, permittivity es) and an insulator (d, ei). Under the source edge the electrostatics is one-dimensional and the semiconductor fully depleted, with uniform density n of positive fixed charges q. x is the distance from the metal, and u the potential at x = s, with zero at x = 0. An electron sheet at x = s, with channel potential v, sets u = v + b; b is the barrier height minus the sheet's band-edge height above its quasi-Fermi level, in volts. vg is the gate voltage, v0 a constant offset of the gate-side potential, qf the fixed interface charge per area, vth the threshold voltage, g = vg − vth. ci and cs are the insulator and semiconductor capacitances per area; vp = q·n·s²/(2·es). vs is the drain voltage at which the sheet vanishes.
-/

open Real

namespace SourcePinchOffAndSaturationVoltage

/-- The parabolic potential of the depleted semiconductor takes the value u at the insulator, x = s. -/
theorem depletion_potential_at_insulator (s es q n u : ℝ) (hs : 0 < s) (hes : 0 < es) (hq : 0 < q) (hn : 0 < n) (hu : 0 < u) :
    u * s / s + q * n * s * (s - s) / (2 * es) = u := by
  field_simp
  ring

/-- The gradient of the potential in the depleted semiconductor is (u + vp)/s at the source metal. -/
theorem potential_gradient_at_source_metal (s es q n u vp : ℝ) (hs : 0 < s) (hes : 0 < es) (hq : 0 < q) (hn : 0 < n) (hu : 0 < u)
    (evp : vp = q * n * s ^ 2 / (2 * es)) :
    deriv (fun x ↦ u * x / s + q * n * x * (s - x) / (2 * es)) 0 = (u + vp) / s := by
  subst evp
  have hder : HasDerivAt (fun x ↦ u * x / s + q * n * x * (s - x) / (2 * es)) _ 0 :=
    (((hasDerivAt_id' _).const_mul u).div_const s).fun_add ((((hasDerivAt_id' _).const_mul (q * n)).fun_mul ((hasDerivAt_id' _).const_sub s)).div_const (2 * es))
  rw [hder.deriv]
  field_simp
  ring

/-- The gradient of the semiconductor's parabolic potential is (u − vp)/s at the insulator, x = s. -/
theorem potential_gradient_at_insulator (s es q n u vp : ℝ) (hs : 0 < s) (hes : 0 < es) (hq : 0 < q) (hn : 0 < n) (hu : 0 < u)
    (evp : vp = q * n * s ^ 2 / (2 * es)) :
    deriv (fun x ↦ u * x / s + q * n * x * (s - x) / (2 * es)) s = (u - vp) / s := by
  subst evp
  have hder : HasDerivAt (fun x ↦ u * x / s + q * n * x * (s - x) / (2 * es)) _ s :=
    (((hasDerivAt_id' _).const_mul u).div_const s).fun_add ((((hasDerivAt_id' _).const_mul (q * n)).fun_mul ((hasDerivAt_id' _).const_sub s)).div_const (2 * es))
  rw [hder.deriv]
  field_simp
  ring

/-- The Gauss's law expression for the magnitude of the electron sheet charge per area under the source equals ci·(vg − vth − v) − cs·(v + b − vp). -/
theorem sheet_charge_under_source (s d es ei q n vg v0 qf b v ci cs vp vth : ℝ) (hs : 0 < s) (hd : 0 < d) (hes : 0 < es)
    (hei : 0 < ei) (hq : 0 < q) (hn : 0 < n) (hvg : 0 < vg) (hv0 : 0 < v0) (hqf : 0 < qf)
    (hb : 0 < b) (hv : 0 < v) (eci : ci = ei / d) (ecs : cs = es / s)
    (evp : vp = q * n * s ^ 2 / (2 * es)) (evth : vth = b - v0 - qf / ci) :
    ei / d * (vg + v0 - (v + b)) + qf - es * deriv (fun x ↦ (v + b) * x / s + q * n * x * (s - x) / (2 * es)) s = ci * (vg - vth - v) - cs * (v + b - vp) := by
  subst evth evp ecs eci
  have hder : HasDerivAt (fun x ↦ (v + b) * x / s + q * n * x * (s - x) / (2 * es)) _ s :=
    (((hasDerivAt_id' _).const_mul (v + b)).div_const s).fun_add ((((hasDerivAt_id' _).const_mul (q * n)).fun_mul ((hasDerivAt_id' _).const_sub s)).div_const (2 * es))
  rw [hder.deriv]
  field_simp
  ring

/-- At the saturation voltage vs, the potential vs + b at the insulator equals (ci·(g + b) + cs·vp)/(ci + cs). -/
theorem interface_potential_at_pinch_off (s d es ei q n b g ci cs vp vs : ℝ) (hs : 0 < s) (hd : 0 < d) (hes : 0 < es)
    (hei : 0 < ei) (hq : 0 < q) (hn : 0 < n) (hb : 0 < b) (hg : 0 < g) (eci : ci = ei / d)
    (ecs : cs = es / s) (evp : vp = q * n * s ^ 2 / (2 * es))
    (evs : vs = ci / (ci + cs) * g + cs / (ci + cs) * (vp - b)) :
    vs + b = (ci * (g + b) + cs * vp) / (ci + cs) := by
  subst evs evp ecs eci
  field_simp
  ring

/-- The difference between the pinch-off potential vs + b and vp, multiplied by ci + cs, equals ci·(g + b − vp). -/
theorem interface_potential_excess_over_vp (s d es ei q n b g ci cs vp vs : ℝ) (hs : 0 < s) (hd : 0 < d) (hes : 0 < es)
    (hei : 0 < ei) (hq : 0 < q) (hn : 0 < n) (hb : 0 < b) (hg : 0 < g) (eci : ci = ei / d)
    (ecs : cs = es / s) (evp : vp = q * n * s ^ 2 / (2 * es))
    (evs : vs = ci / (ci + cs) * g + cs / (ci + cs) * (vp - b)) :
    (ci + cs) * (vs + b - vp) = ci * (g + b - vp) := by
  subst evs evp ecs eci
  field_simp
  ring

/-- The derivative of the saturation voltage with respect to g, the gate voltage above threshold, is 1/(1 + es·d/(ei·s)). -/
theorem deriv_saturation_voltage_gate_overdrive (s d es ei q n b g : ℝ) (hs : 0 < s) (hd : 0 < d) (hes : 0 < es) (hei : 0 < ei)
    (hq : 0 < q) (hn : 0 < n) (hb : 0 < b) (hg : 0 < g) :
    deriv (fun g ↦ ei / d / (ei / d + es / s) * g + es / s / (ei / d + es / s) * (q * n * s ^ 2 / (2 * es) - b)) g = 1 / (1 + es * d / (ei * s)) := by
  have hder : HasDerivAt (fun g ↦ ei / d / (ei / d + es / s) * g + es / s / (ei / d + es / s) * (q * n * s ^ 2 / (2 * es) - b)) _ g :=
    ((hasDerivAt_id' _).const_mul (ei / d / (ei / d + es / s))).add_const (es / s / (ei / d + es / s) * (q * n * s ^ 2 / (2 * es) - b))
  rw [hder.deriv]
  field_simp

/-- The gate voltage above threshold, g, minus the saturation voltage vs equals cs/(ci + cs)·(g + b − vp). -/
theorem overdrive_sub_saturation_voltage (s d es ei q n b g ci cs vp vs : ℝ) (hs : 0 < s) (hd : 0 < d) (hes : 0 < es)
    (hei : 0 < ei) (hq : 0 < q) (hn : 0 < n) (hb : 0 < b) (hg : 0 < g) (eci : ci = ei / d)
    (ecs : cs = es / s) (evp : vp = q * n * s ^ 2 / (2 * es))
    (evs : vs = ci / (ci + cs) * g + cs / (ci + cs) * (vp - b)) :
    g - vs = cs / (ci + cs) * (g + b - vp) := by
  subst evs evp ecs eci
  field_simp
  ring

end SourcePinchOffAndSaturationVoltage
